import Mathlib

/-!
# Atom flux under an electric current and a temperature gradient

Atoms migrate along x by exchange with dilute vacancies in local equilibrium, at temperature gradient g. In the first two theorems the temperature is Tx = t + g·x. First, the chemical potential μ = u0 − Tx·s0 + Tx·b·x has constant enthalpy u0 and a composition term with b. Second, u0 and s0 are the vacancy formation enthalpy and entropy (without mixing), and s0 − u0/Tx is k·ln c_v, with vacancy fraction c_v.

In the third, t is the local temperature and composition is uniform. Linear laws give the atom flux Jraw = a·xa + b·fld + p·xq and current density cur = b·xa + d·fld + q·xq. Here xa is the vacancy-gradient force, xq = −g/t, fld the electrons' electrochemical potential gradient over e, 1/d the resistivity, hv the vacancy formation enthalpy, Mob the flux per unit force, Ze the effective charge and Qp the heat of transport before subtracting hv.
-/

open Real

namespace AtomFluxUnderAnElectricCurrent

/-- The temperature times the gradient of μ/T equals the composition part of the gradient of μ minus the enthalpy times the temperature gradient over the temperature. -/
theorem chemical_potential_over_temperature_gradient_splits (b g t x u0 s0 Tx : ℝ) (hb : 0 < b) (hg : 0 < g) (ht : 0 < t) (hx : 0 < x) (hu0 : 0 < u0)
    (hs0 : 0 < s0) (eTx : Tx = t + g * x) :
    Tx * deriv (fun x ↦ (u0 - (t + g * x) * s0 + (t + g * x) * b * x) / (t + g * x)) x = Tx * b - u0 * g / Tx := by
  subst eTx
  have hder : HasDerivAt (fun x ↦ (u0 - (t + g * x) * s0 + (t + g * x) * b * x) / (t + g * x)) _ x :=
    ((((((hasDerivAt_id' _).const_mul g).const_add t).mul_const s0).const_sub u0).fun_add (((((hasDerivAt_id' _).const_mul g).const_add t).mul_const b).fun_mul (hasDerivAt_id' _))).fun_div (((hasDerivAt_id' _).const_mul g).const_add t) (by positivity)
  rw [hder.deriv]
  field_simp
  ring

/-- The driving force kT·d(ln c_v)/dx from the equilibrium vacancies equals their formation enthalpy times the temperature gradient, divided by the temperature. -/
theorem vacancy_gradient_force_from_formation_enthalpy (g t x u0 s0 Tx : ℝ) (hg : 0 < g) (ht : 0 < t) (hx : 0 < x) (hu0 : 0 < u0) (hs0 : 0 < s0)
    (eTx : Tx = t + g * x) :
    Tx * deriv (fun x ↦ s0 - u0 / (t + g * x)) x = u0 * g / Tx := by
  subst eTx
  have hder : HasDerivAt (fun x ↦ s0 - u0 / (t + g * x)) _ x :=
    ((hasDerivAt_const _ u0).fun_div (((hasDerivAt_id' _).const_mul g).const_add t) (by positivity)).const_sub s0
  rw [hder.deriv]
  field_simp
  ring

/-- The atom flux is Mob times the sum of an electromigration force, effective charge times resistivity times current density, and a thermomigration force. The latter is minus the net heat of transport Qp − hv times the temperature gradient over the temperature. -/
theorem atom_flux_from_electromigration_and_thermomigration (a b d p q hv g t cur xa xq fld Jraw Mob Qp Ze : ℝ) (ha : 0 < a) (hb : 0 < b)
    (hd : 0 < d) (hp : 0 < p) (hq : 0 < q) (hhv : 0 < hv) (hg : 0 < g) (ht : 0 < t)
    (hcur : 0 < cur) (hne : Mob ≠ 0) (exa : xa = hv * g / t) (exq : xq = (-g) / t)
    (efld : fld = (cur - b * xa - q * xq) / d) (eJraw : Jraw = a * xa + b * fld + p * xq)
    (eMob : Mob = a - b ^ 2 / d) (eQp : Qp = (p - b * q / d) / Mob) (eZe : Ze = b / Mob) :
    Jraw = Mob * (Ze * cur / d - (Qp - hv) * g / t) := by
  subst eZe eQp eMob eJraw efld exq exa
  grind

end AtomFluxUnderAnElectricCurrent
